# Two electrons on a spin-split dimer: for U ≥ 2t ≥ 0, parallel moments cost √(U² + 4t²) − U relative to antiparallel ones

Q: Two magnetic atoms sit side by side and share two electrons. An electron hops between them with amplitude \(t\), and on each atom the local moment lowers one spin by \(U/2\) and raises the other by \(U/2\). I want to know what it costs to turn the moments from antiparallel to parallel. You say the answer is \(\sqrt{U^2+4t^2}-U\) once \(U\ge 2t\ge 0\). What is \(U\) here, and where does the interaction enter?

A: \(U\) is the splitting between the two spin levels on one atom, the kind of shift that a Hubbard correction gives to a filled and an empty orbital. It enters only through this fixed potential. The electrons are otherwise non-interacting, and the moments are given, not found self-consistently.

```lean
import Mathlib

open Matrix Polynomial Filter Topology

namespace SpinSplitDimer

noncomputable section
```

A: With moments \(m\) and \(n\) on the two sites, the spin-up channel is

\[
\begin{pmatrix} -Um/2 & t\\ t & -Un/2\end{pmatrix}.
\]

```lean
/-- One spin channel of the dimer: hopping `t` between two sites whose on-site energies are
shifted by `-U/2` times the local moments `m` and `n`. -/
def spinBlock (t U m n : ℝ) : Matrix (Fin 2) (Fin 2) ℝ :=
  !![-(U / 2) * m, t; t, -(U / 2) * n]
```

Q: And spin down?

A: It feels the opposite shifts, so both moments change sign. No term flips a spin, and the full matrix is block diagonal. The index type `Fin 2 ⊕ Fin 2` reads as "site in the up channel, or site in the down channel".

```lean
/-- The one-electron Hamiltonian of both spin channels; the spin-down electrons feel the
opposite shifts. -/
def dimerHamiltonian (t U m n : ℝ) : Matrix (Fin 2 ⊕ Fin 2) (Fin 2 ⊕ Fin 2) ℝ :=
  fromBlocks (spinBlock t U m n) 0 0 (spinBlock t U (-m) (-n))
```

Q: My main suspicion is the filling. Did you put the electrons where you wanted them?

A: No. The levels are the real roots of the characteristic polynomial, with multiplicity. These matrices are real symmetric, so all four levels appear.

```lean
/-- The one-electron levels, counted with multiplicity: the roots of the characteristic
polynomial. -/
def levels (H : Matrix (Fin 2 ⊕ Fin 2) (Fin 2 ⊕ Fin 2) ℝ) : Multiset ℝ :=
  H.charpoly.roots
```

A: The energy then comes from sorting the levels in ascending order and adding the first two. Neither the spin of the electrons nor their channel is prescribed.

```lean
/-- The energy of two electrons placed in the two lowest levels. -/
def twoElectronEnergy (H : Matrix (Fin 2 ⊕ Fin 2) (Fin 2 ⊕ Fin 2) ℝ) : ℝ :=
  (((levels H).sort (· ≤ ·)).take 2).sum
```

A: The quantity in question is the parallel energy minus the antiparallel energy. Parallel means \((m,n)=(1,1)\), antiparallel means \((1,-1)\).

```lean
/-- The energy with parallel moments minus the energy with antiparallel moments. -/
def alignmentCost (t U : ℝ) : ℝ :=
  twoElectronEnergy (dimerHamiltonian t U 1 1) - twoElectronEnergy (dimerHamiltonian t U 1 (-1))
```

Q: That is a difference of level sums, not of total energies.

A: Yes. There is no double-counting term, and the number is not the singlet–triplet splitting of the interacting Hubbard dimer.

Q: Then derive the levels for me.

A: A \(2\times2\) block with trace \(a+b\) and determinant \(ab\) has characteristic polynomial \(\lambda^2-(a+b)\lambda+ab=(\lambda-a)(\lambda-b)\), so its levels are \(a\) and \(b\). For two uncoupled blocks the polynomials multiply, and the four levels are simply collected. The next lemma proves this by factorising the polynomial and reading off its roots.

```lean
/-- The levels of two uncoupled spin channels follow from the trace and determinant of each
channel. -/
theorem levels_fromBlocks {A B : Matrix (Fin 2) (Fin 2) ℝ} {a b c d : ℝ}
    (hA : A.trace = a + b) (hA' : A.det = a * b)
    (hB : B.trace = c + d) (hB' : B.det = c * d) :
    levels (fromBlocks A 0 0 B) = {a, b, c, d} := by
  -- the characteristic polynomial factorises into four linear terms
  have h : (fromBlocks A 0 0 B).charpoly
      = (({a, b, c, d} : Multiset ℝ).map (fun x => X - C x)).prod := by
    rw [Matrix.charpoly_fromBlocks_zero₁₂, Matrix.charpoly_fin_two, Matrix.charpoly_fin_two,
      hA, hA', hB, hB']
    simp only [Multiset.insert_eq_cons, Multiset.map_cons, Multiset.prod_cons,
      Multiset.map_singleton, Multiset.prod_singleton, Polynomial.C_add, Polynomial.C_mul]
    ring
  rw [levels, h, Polynomial.roots_multiset_prod_X_sub_C]
```

A: The filling lemma says that if \(a\le b\) and neither of the other two levels lies below \(b\), the energy is \(a+b\). The order of the upper two doesn't matter. The proof takes \(a\) and then \(b\) off the front of the sorted list.

```lean
/-- If `a` and `b` are the two lowest of the four levels, the two-electron energy is `a + b`. -/
theorem twoElectronEnergy_eq {H : Matrix (Fin 2 ⊕ Fin 2) (Fin 2 ⊕ Fin 2) ℝ} {a b c d : ℝ}
    (h : levels H = {a, b, c, d}) (hab : a ≤ b) (hbc : b ≤ c) (hbd : b ≤ d) :
    twoElectronEnergy H = a + b := by
  have h1 : ∀ x ∈ b ::ₘ ({c, d} : Multiset ℝ), a ≤ x := by
    intro x hx
    simp only [Multiset.mem_cons, Multiset.insert_eq_cons, Multiset.mem_singleton] at hx
    rcases hx with hx | hx | hx <;> linarith
  have h2 : ∀ x ∈ ({c, d} : Multiset ℝ), b ≤ x := by
    intro x hx
    simp only [Multiset.mem_cons, Multiset.insert_eq_cons, Multiset.mem_singleton] at hx
    rcases hx with hx | hx <;> linarith
  have h3 : levels H = a ::ₘ b ::ₘ ({c, d} : Multiset ℝ) := h
  rw [twoElectronEnergy, h3, Multiset.sort_cons, Multiset.sort_cons]
  · simp
  all_goals first | exact h1 | exact h2
```

Q: Now the parallel case.

A: The up block has trace \(-U\) and determinant \(U^2/4-t^2=(-U/2-t)(-U/2+t)\), which gives \(-U/2\pm t\). The down block has trace \(U\) and the same determinant, which gives \(U/2\pm t\). Lean checks these four identities with `ring`.

```lean
/-- With parallel moments the levels are `-U/2 ± t` and `U/2 ± t`. -/
theorem levels_parallel (t U : ℝ) :
    levels (dimerHamiltonian t U 1 1) = {-U / 2 - t, -U / 2 + t, U / 2 - t, U / 2 + t} := by
  unfold dimerHamiltonian
  apply levels_fromBlocks <;>
    simp only [spinBlock, Matrix.trace_fin_two_of, Matrix.det_fin_two_of] <;> ring
```

A: With antiparallel moments the up block is

\[
\begin{pmatrix}-U/2&t\\t&U/2\end{pmatrix},
\]

and the down block is the same with the sites exchanged. Both have trace \(0\) and determinant \(-U^2/4-t^2\). Writing \(s=\sqrt{U^2+4t^2}\), the determinant is \(-(s/2)(s/2)\), so each channel has levels \(\pm s/2\). The only extra input in the proof is \(s^2=U^2+4t^2\), named `hs`.

```lean
/-- With antiparallel moments both spin channels have the levels `±√(U² + 4t²)/2`. -/
theorem levels_antiparallel (t U : ℝ) :
    levels (dimerHamiltonian t U 1 (-1)) =
      {-(√(U ^ 2 + 4 * t ^ 2) / 2), √(U ^ 2 + 4 * t ^ 2) / 2,
        -(√(U ^ 2 + 4 * t ^ 2) / 2), √(U ^ 2 + 4 * t ^ 2) / 2} := by
  have hs : √(U ^ 2 + 4 * t ^ 2) ^ 2 = U ^ 2 + 4 * t ^ 2 := Real.sq_sqrt (by positivity)
  unfold dimerHamiltonian
  apply levels_fromBlocks <;>
    simp only [spinBlock, Matrix.trace_fin_two_of, Matrix.det_fin_two_of]
  · ring
  · linear_combination hs / 4
  · ring
  · linear_combination hs / 4
```

A: The two lowest levels are the two copies of \(-s/2\), one per spin, and the energy is \(-s\) for all real \(t\) and \(U\). In the proof, `Multiset.cons_swap` brings the second copy forward so that the filling lemma applies.

```lean
/-- Two electrons on the dimer with antiparallel moments have energy `-√(U² + 4t²)`. -/
theorem energy_antiparallel (t U : ℝ) :
    twoElectronEnergy (dimerHamiltonian t U 1 (-1)) = -√(U ^ 2 + 4 * t ^ 2) := by
  have h0 := Real.sqrt_nonneg (U ^ 2 + 4 * t ^ 2)
  -- one electron goes into the lower level of each spin channel
  have h := (levels_antiparallel t U).trans
    (congrArg (fun s => -(√(U ^ 2 + 4 * t ^ 2) / 2) ::ₘ s) (Multiset.cons_swap _ _ _))
  rw [twoElectronEnergy_eq h le_rfl (by linarith) (by linarith)]
  ring
```

Q: Where does \(U\ge 2t\) come in?

A: In the parallel filling. The upper majority-spin level \(-U/2+t\) must not lie above the lower minority-spin level \(U/2-t\), and that is exactly \(2t\le U\). Both electrons then fit into the majority-spin levels (at \(U=2t\) the second and third levels tie, which leaves the sum unchanged), and their energy is

\[
(-U/2-t)+(-U/2+t)=-U .
\]

Subtracting the antiparallel energy gives \(-U-(-s)=s-U\). In the theorem, the `linarith` calls verify the ordering of the levels.

```lean
/-- For a spin splitting `U ≥ 2t ≥ 0`, parallel moments cost the energy `√(U² + 4t²) - U` relative
to antiparallel moments. -/
theorem alignmentCost_eq {t U : ℝ} (ht : 0 ≤ t) (hU : 2 * t ≤ U) :
    alignmentCost t U = √(U ^ 2 + 4 * t ^ 2) - U := by
  -- both electrons occupy the majority-spin channel
  rw [alignmentCost, energy_antiparallel, twoElectronEnergy_eq (levels_parallel t U)
    (by linarith) (by linarith) (by linarith)]
  ring
```

Q: And if the splitting is weaker?

A: For \(0\le U\le 2t\) the two lowest levels are \(-U/2-t\) and \(U/2-t\), one in each channel. They sum to \(-2t\), and the difference becomes \(s-2t\). "Parallel" then describes the moments that set the potential, not the spins of the two electrons. At \(U=2t\) both formulas give \(2(\sqrt2-1)t\).

```lean
/-- For a spin splitting `0 ≤ U ≤ 2t`, the energy difference between parallel and antiparallel
moments is `√(U² + 4t²) - 2t`. -/
theorem alignmentCost_eq_of_weak {t U : ℝ} (hU : 0 ≤ U) (ht : U ≤ 2 * t) :
    alignmentCost t U = √(U ^ 2 + 4 * t ^ 2) - 2 * t := by
  -- the electrons now occupy the bonding level of each spin channel
  have h := (levels_parallel t U).trans
    (congrArg (fun s => (-U / 2 - t) ::ₘ s) (Multiset.cons_swap _ _ _))
  rw [alignmentCost, energy_antiparallel,
    twoElectronEnergy_eq h (by linarith) (by linarith) (by linarith)]
  ring
```

Q: Does the sign ever reverse?

A: Not for \(t>0\) and \(U>0\). Since \(s^2\) exceeds both \(U^2\) and \((2t)^2\), \(s\) exceeds both \(U\) and \(2t\). The proof treats the two regimes separately. At \(t=0\) with \(U\ge0\) the cost is zero: without hopping, the sites cannot tell how their moments are aligned.

```lean
/-- For any positive hopping and spin splitting, antiparallel moments have the lower energy. -/
theorem alignmentCost_pos {t U : ℝ} (ht : 0 < t) (hU : 0 < U) : 0 < alignmentCost t U := by
  rcases le_total (2 * t) U with h | h
  · rw [alignmentCost_eq ht.le h]
    have : U < √(U ^ 2 + 4 * t ^ 2) := Real.lt_sqrt_of_sq_lt (by nlinarith [pow_pos ht 2])
    linarith
  · rw [alignmentCost_eq_of_weak hU.le h]
    have : 2 * t < √(U ^ 2 + 4 * t ^ 2) := Real.lt_sqrt_of_sq_lt (by nlinarith [pow_pos hU 2])
    linarith
```

Q: I would expect a \(t^2/U\) law at strong splitting.

A: Set \(d=s-U\). Squaring \(s=U+d\) gives \(2Ud+d^2=4t^2\), hence

\[
Ud=2t^2-\tfrac12 d^2 .
\]

So \(Ud\le 2t^2\). Also \(d\ge0\), because \(s\ge U\). For \(U>0\) this gives \(0\le d\le 2t^2/U\), and therefore \(d^2/2\le 2t^4/U^2\). Together,

\[
2t^2-\frac{2t^4}{U^2}\le Ud\le 2t^2 .
\]

In the proof, `key` is the identity for \(Ud\), `h1` bounds \(d\), and `h2` squares that bound.

```lean
/-- For `U ≥ 2t ≥ 0` and `U > 0`, `U` times the energy difference lies below `2t²` by at most
`2t⁴/U²`. -/
theorem alignmentCost_bounds {t U : ℝ} (ht : 0 ≤ t) (hU : 2 * t ≤ U) (hU0 : 0 < U) :
    2 * t ^ 2 - 2 * t ^ 4 / U ^ 2 ≤ U * alignmentCost t U ∧
      U * alignmentCost t U ≤ 2 * t ^ 2 := by
  rw [alignmentCost_eq ht hU]
  have hs : √(U ^ 2 + 4 * t ^ 2) ^ 2 = U ^ 2 + 4 * t ^ 2 := Real.sq_sqrt (by positivity)
  have hd : 0 ≤ √(U ^ 2 + 4 * t ^ 2) - U :=
    sub_nonneg.2 (Real.le_sqrt_of_sq_le (by nlinarith [sq_nonneg t]))
  generalize √(U ^ 2 + 4 * t ^ 2) = s at hs hd ⊢
  -- the deviation from 2t² is exactly half the square of the energy difference
  have key : U * (s - U) = 2 * t ^ 2 - (s - U) ^ 2 / 2 := by linear_combination hs / 2
  have upper : U * (s - U) ≤ 2 * t ^ 2 := by linarith [sq_nonneg (s - U)]
  have h1 : s - U ≤ 2 * t ^ 2 / U := (le_div_iff₀ hU0).2 (by linarith)
  have h2 : (s - U) ^ 2 ≤ (2 * t ^ 2 / U) ^ 2 := pow_le_pow_left₀ hd h1 2
  have h3 : (2 * t ^ 2 / U) ^ 2 = 2 * (2 * t ^ 4 / U ^ 2) := by ring
  exact ⟨by linarith, upper⟩
```

A: At fixed \(t\ge0\) the lower bound tends to \(2t^2\) as \(U\to\infty\), and the upper bound already equals it. Squeezing gives the limit. The bounds are needed only for large \(U\), which is what `filter_upwards` expresses.

```lean
/-- As the spin splitting `U` grows at fixed hopping `t ≥ 0`, `U` times the energy difference
between parallel and antiparallel moments tends to `2t²`. -/
theorem tendsto_mul_alignmentCost {t : ℝ} (ht : 0 ≤ t) :
    Tendsto (fun U : ℝ => U * alignmentCost t U) atTop (𝓝 (2 * t ^ 2)) := by
  have h0 : Tendsto (fun U : ℝ => 2 * t ^ 4 / U ^ 2) atTop (𝓝 0) :=
    Tendsto.div_atTop tendsto_const_nhds (tendsto_pow_atTop two_ne_zero)
  have h1 : Tendsto (fun U : ℝ => 2 * t ^ 2 - 2 * t ^ 4 / U ^ 2) atTop (𝓝 (2 * t ^ 2 - 0)) :=
    tendsto_const_nhds.sub h0
  rw [sub_zero] at h1
  -- squeeze between the two bounds
  refine tendsto_of_tendsto_of_tendsto_of_le_of_le' h1 tendsto_const_nhds ?_ ?_
  · filter_upwards [eventually_ge_atTop (2 * t), eventually_gt_atTop 0] with U hU hU0
    exact (alignmentCost_bounds ht hU hU0).1
  · filter_upwards [eventually_ge_atTop (2 * t), eventually_gt_atTop 0] with U hU hU0
    exact (alignmentCost_bounds ht hU hU0).2

end

end SpinSplitDimer
```

```lean
#print axioms SpinSplitDimer.alignmentCost_eq
#print axioms SpinSplitDimer.alignmentCost_pos
#print axioms SpinSplitDimer.tendsto_mul_alignmentCost
```

```
'SpinSplitDimer.alignmentCost_eq' depends on axioms: [propext, Classical.choice, Quot.sound]
'SpinSplitDimer.alignmentCost_pos' depends on axioms: [propext, Classical.choice, Quot.sound]
'SpinSplitDimer.tendsto_mul_alignmentCost' depends on axioms: [propext, Classical.choice, Quot.sound]
```

Q: What may I take from this for a real calculation?

A: A trend, within a two-site model with fixed moments and no explicit interaction: for \(t>0\), the preference for antiparallel alignment grows with the Hubbard-type splitting up to \(U=2t\), where the cost is \(s-2t\), and weakens beyond it, where the cost is \(s-U=4t^2/(s+U)\). It falls off as \(2t^2/U\) when \(U\) is large. In a material, the moments and the hopping may themselves respond to \(U\), and the model holds both fixed.
